import Mathlib

/-!
# Absorbed energy density at the bottom of a non-bleaching resist film

Light crosses a homogeneous resist film of thickness th once, at normal incidence, with no return from the substrate. Absorption is linear and unchanged by exposure. E0 is the fluence (energy per area) just below the top surface, held fixed, and al is the useful (acid-producing) Napierian absorption coefficient. The fluence at depth z is E0·exp(−al·z), and the energy density absorbed at the bottom is al·E0·exp(−al·th). If a fixed background coefficient bb also removes light without making acid, the useful density at the bottom is al·E0·exp(−(al + bb)·th). The symbol x stands for a value of the dimensionless product al·th; without background, the bottom density at fixed th is proportional to x·exp(−x). All these quantities are positive. The theorems are calculus and algebra steps in finding where the bottom density is greatest.
-/

open Real

namespace AbsorbedEnergyDensityAtTheBottom

/-- The derivative of the fluence E0·exp(−al·z) with respect to the depth z is −al times the fluence at that depth. -/
theorem fluence_deriv_depth (al E0 z : ℝ) (hal : 0 < al) (hE0 : 0 < E0) (hz : 0 < z) :
    deriv (fun z ↦ E0 * exp ((-al) * z)) z = (-al) * E0 * exp ((-al) * z) := by
  have hder : HasDerivAt (fun z ↦ E0 * exp ((-al) * z)) _ z :=
    ((hasDerivAt_id' _).const_mul (-al)).exp.const_mul E0
  rw [hder.deriv]
  ring

/-- At fixed thickness and entering fluence, the derivative of the absorbed energy density at the bottom with respect to the absorption coefficient al is E0·(1 − al·th)·exp(−al·th). -/
theorem bottom_density_deriv_absorption_coeff (al E0 th : ℝ) (hal : 0 < al) (hE0 : 0 < E0) (hth : 0 < th) :
    deriv (fun al ↦ al * E0 * exp ((-al) * th)) al = E0 * (1 - al * th) * exp ((-al) * th) := by
  have hder : HasDerivAt (fun al ↦ al * E0 * exp ((-al) * th)) _ al :=
    ((hasDerivAt_id' _).mul_const E0).fun_mul ((hasDerivAt_id' _).fun_neg.mul_const th).exp
  rw [hder.deriv]
  ring

/-- For a value x of the product al·th, the square of the midpoint of 1 and x, minus x, equals (1 − x)²/4. -/
theorem midpoint_sq_sub_eq_quarter_sq_deviation (x : ℝ) (hx : 0 < x) :
    ((1 + x) / 2) ^ 2 - x = (1 - x) ^ 2 / 4 := by
  ring

/-- At fixed absorption coefficient and entering fluence, the derivative of the absorbed energy density at the bottom with respect to the thickness th is −al²·E0·exp(−al·th). -/
theorem bottom_density_deriv_thickness (al E0 th : ℝ) (hal : 0 < al) (hE0 : 0 < E0) (hth : 0 < th) :
    deriv (fun th ↦ al * E0 * exp ((-al) * th)) th = (-al ^ 2) * E0 * exp ((-al) * th) := by
  have hder : HasDerivAt (fun th ↦ al * E0 * exp ((-al) * th)) _ th :=
    ((hasDerivAt_id' _).const_mul (-al)).exp.const_mul (al * E0)
  rw [hder.deriv]
  ring

/-- At fixed background coefficient bb, thickness and entering fluence, the derivative of the useful energy density at the bottom with respect to the useful coefficient al is E0·(1 − al·th)·exp(−(al + bb)·th). -/
theorem useful_bottom_density_deriv_absorption_coeff_with_background (al E0 th bb : ℝ) (hal : 0 < al) (hE0 : 0 < E0) (hth : 0 < th) (hbb : 0 < bb) :
    deriv (fun al ↦ al * E0 * exp ((-(al + bb)) * th)) al = E0 * (1 - al * th) * exp ((-(al + bb)) * th) := by
  have hder : HasDerivAt (fun al ↦ al * E0 * exp ((-(al + bb)) * th)) _ al :=
    ((hasDerivAt_id' _).mul_const E0).fun_mul (((hasDerivAt_id' _).add_const bb).fun_neg.mul_const th).exp
  rw [hder.deriv]
  ring

end AbsorbedEnergyDensityAtTheBottom
